import Mathlib

/-!
# The Runge–Kutta time-step limit of a micromagnetic grid and its dependence on the parameters

A uniaxial ferromagnet is divided into cubic cells of side aa and integrated, undamped, by fourth-order Runge–Kutta (RK4). Aa is exchange stiffness, Mm saturation magnetisation, Kk anisotropy constant, gg gyromagnetic ratio, Bb induction along the easy axis, Dd effective grid dimension (Σcos²(π/(2N)) over directions with N cells).

Effective fields are negative energy derivatives divided by Mm·aa³; x is a component of a cell's unit magnetisation, p and q that of two neighbours.

For dψ/dt = λψ and step Δt, z = λΔt; k1–k4 are RK4's stage increments divided by ψ, and Rz the amplification factor R(z). For angular frequency ω, r = ωΔt and Q0 = |R(ir)|².

Assumed are the top spin-wave frequency ω_max = gg·(Bb+2Kk/Mm+8Aa·Dd/(Mm·aa²)) and critical step Δt_c = 2√2/ω_max. At zero field, w0sym is ω_max, fsym its exchange share, and wrel is ω_max/(24gg·Aa/(Mm·aa²)) for a free-surfaced cube of side Lx.
-/

open Real

namespace TheRungeKuttaTimeStepLimit

/-- The exchange energy Aa·aa·((x − p)² + (x − q)²) of a cell's bonds to two neighbours gives the effective field component 2Aa/(Mm·aa²)·((p − x) + (q − x)). -/
theorem exchange_field_from_two_neighbours (x p q Aa Mm aa : ℝ) (hAa : 0 < Aa) (hMm : 0 < Mm) (haa : 0 < aa) :
    (-deriv (fun x ↦ Aa * aa * ((x - p) ^ 2 + (x - q) ^ 2)) x) / (Mm * aa ^ 3) = 2 * Aa / (Mm * aa ^ 2) * (p - x + (q - x)) := by
  have hder : HasDerivAt (fun x ↦ Aa * aa * ((x - p) ^ 2 + (x - q) ^ 2)) _ x :=
    ((((hasDerivAt_id' _).sub_const p).fun_pow 2).fun_add (((hasDerivAt_id' _).sub_const q).fun_pow 2)).const_mul (Aa * aa)
  rw [hder.deriv]
  field_simp
  ring

/-- With x the easy-axis component of a cell's unit magnetisation and Bb positive, the anisotropy and Zeeman energy −aa³·(Kk·x² + Mm·Bb·x) gives the effective field 2Kk·x/Mm + Bb along that axis. -/
theorem anisotropy_and_applied_field_from_energy (x Mm aa Kk Bb : ℝ) (hMm : 0 < Mm) (haa : 0 < aa) (hKk : 0 < Kk) (hBb : 0 < Bb) :
    (-deriv (fun x ↦ (-aa ^ 3) * (Kk * x ^ 2 + Mm * Bb * x)) x) / (Mm * aa ^ 3) = 2 * Kk * x / Mm + Bb := by
  have hder : HasDerivAt (fun x ↦ (-aa ^ 3) * (Kk * x ^ 2 + Mm * Bb * x)) _ x :=
    ((((hasDerivAt_id' _).fun_pow 2).const_mul Kk).fun_add ((hasDerivAt_id' _).const_mul (Mm * Bb))).const_mul (-aa ^ 3)
  rw [hder.deriv]
  field_simp
  ring

/-- For a linear equation with real z, the four RK4 stages combine to the amplification factor 1 + z + z²/2 + z³/6 + z⁴/24. -/
theorem rk4_amplification_polynomial (z k1 k2 k3 k4 Rz : ℝ) (ek1 : k1 = z) (ek2 : k2 = z * (1 + k1 / 2))
    (ek3 : k3 = z * (1 + k2 / 2)) (ek4 : k4 = z * (1 + k3))
    (eRz : Rz = 1 + (k1 + 2 * k2 + 2 * k3 + k4) / 6) :
    Rz = 1 + z + z ^ 2 / 2 + z ^ 3 / 6 + z ^ 4 / 24 := by
  subst eRz ek4 ek3 ek2 ek1
  ring

/-- For an undamped mode, the squares of the real part 1 − r²/2 + r⁴/24 and the imaginary part r − r³/6 of the RK4 amplification factor add up to 1 + r⁶(r² − 8)/576. -/
theorem undamped_amplification_squared_modulus (r Q0 : ℝ) (hr : 0 < r)
    (eQ0 : Q0 = (1 - r ^ 2 / 2 + r ^ 4 / 24) ^ 2 + (r - r ^ 3 / 6) ^ 2) :
    Q0 = 1 + r ^ 6 * (r ^ 2 - 8) / 576 := by
  subst eQ0
  ring

/-- With the top frequency replaced by its exchange part 8Dd·gg·Aa/(Mm·aa²), the critical step equals √2·Mm·aa²/(4Dd·gg·Aa). -/
theorem critical_step_for_exchange_alone (Aa Mm aa gg Dd : ℝ) (hAa : 0 < Aa) (hMm : 0 < Mm) (haa : 0 < aa) (hgg : 0 < gg)
    (hDd : 0 < Dd) :
    2 * √2 / (8 * Dd * gg * Aa / (Mm * aa ^ 2)) = √2 * Mm * aa ^ 2 / (4 * Dd * gg * Aa) := by
  field_simp
  ring

/-- At zero field and fixed effective dimension, the derivative of ln Δt_c with respect to the logarithm of the cell side is twice the exchange share fsym. -/
theorem critical_step_sensitivity_to_cell_size (Aa Mm aa Kk gg Dd fsym : ℝ) (hAa : 0 < Aa) (hMm : 0 < Mm) (haa : 0 < aa) (hKk : 0 < Kk)
    (hgg : 0 < gg) (hDd : 0 < Dd)
    (efsym : fsym = 8 * Aa * Dd / (Mm * aa ^ 2) / (2 * Kk / Mm + 8 * Aa * Dd / (Mm * aa ^ 2))) :
    aa * deriv (fun aa ↦ log (2 * √2 / (gg * (2 * Kk / Mm + 8 * Aa * Dd / (Mm * aa ^ 2))))) aa = 2 * fsym := by
  subst efsym
  have hder : HasDerivAt (fun aa ↦ log (2 * √2 / (gg * (2 * Kk / Mm + 8 * Aa * Dd / (Mm * aa ^ 2))))) _ aa :=
    ((hasDerivAt_const _ (2 * √2)).fun_div ((((hasDerivAt_const _ (8 * Aa * Dd)).fun_div (((hasDerivAt_id' _).fun_pow 2).const_mul Mm) (by positivity)).const_add (2 * Kk / Mm)).const_mul gg) (by positivity)).log (by positivity)
  rw [hder.deriv]
  field_simp
  ring

/-- At zero field and fixed exchange stiffness and anisotropy constant, the derivative of ln Δt_c with respect to the logarithm of the saturation magnetisation is 1. -/
theorem critical_step_sensitivity_to_magnetisation (Aa Mm aa Kk gg Dd : ℝ) (hAa : 0 < Aa) (hMm : 0 < Mm) (haa : 0 < aa) (hKk : 0 < Kk)
    (hgg : 0 < gg) (hDd : 0 < Dd) :
    Mm * deriv (fun Mm ↦ log (2 * √2 / (gg * (2 * Kk / Mm + 8 * Aa * Dd / (Mm * aa ^ 2))))) Mm = 1 := by
  have hder : HasDerivAt (fun Mm ↦ log (2 * √2 / (gg * (2 * Kk / Mm + 8 * Aa * Dd / (Mm * aa ^ 2))))) _ Mm :=
    ((hasDerivAt_const _ (2 * √2)).fun_div ((((hasDerivAt_const _ (2 * Kk)).fun_div (hasDerivAt_id' _) (by positivity)).fun_add ((hasDerivAt_const _ (8 * Aa * Dd)).fun_div ((hasDerivAt_id' _).mul_const (aa ^ 2)) (by positivity))).const_mul gg) (by positivity)).log (by positivity)
  rw [hder.deriv]
  field_simp
  ring

/-- At zero field, the derivative of ln Δt_c with respect to the logarithm of the exchange stiffness is −fsym. -/
theorem critical_step_sensitivity_to_exchange_stiffness (Aa Mm aa Kk gg Dd fsym : ℝ) (hAa : 0 < Aa) (hMm : 0 < Mm) (haa : 0 < aa) (hKk : 0 < Kk)
    (hgg : 0 < gg) (hDd : 0 < Dd)
    (efsym : fsym = 8 * Aa * Dd / (Mm * aa ^ 2) / (2 * Kk / Mm + 8 * Aa * Dd / (Mm * aa ^ 2))) :
    Aa * deriv (fun Aa ↦ log (2 * √2 / (gg * (2 * Kk / Mm + 8 * Aa * Dd / (Mm * aa ^ 2))))) Aa = -fsym := by
  subst efsym
  have hder : HasDerivAt (fun Aa ↦ log (2 * √2 / (gg * (2 * Kk / Mm + 8 * Aa * Dd / (Mm * aa ^ 2))))) _ Aa :=
    ((hasDerivAt_const _ (2 * √2)).fun_div ((((((hasDerivAt_id' _).const_mul 8).mul_const Dd).div_const (Mm * aa ^ 2)).const_add (2 * Kk / Mm)).const_mul gg) (by positivity)).log (by positivity)
  rw [hder.deriv]
  field_simp
  ring

/-- At zero field, the derivative of ln Δt_c with respect to the logarithm of the effective grid dimension is −fsym. -/
theorem critical_step_sensitivity_to_effective_dimension (Aa Mm aa Kk gg Dd fsym : ℝ) (hAa : 0 < Aa) (hMm : 0 < Mm) (haa : 0 < aa) (hKk : 0 < Kk)
    (hgg : 0 < gg) (hDd : 0 < Dd)
    (efsym : fsym = 8 * Aa * Dd / (Mm * aa ^ 2) / (2 * Kk / Mm + 8 * Aa * Dd / (Mm * aa ^ 2))) :
    Dd * deriv (fun Dd ↦ log (2 * √2 / (gg * (2 * Kk / Mm + 8 * Aa * Dd / (Mm * aa ^ 2))))) Dd = -fsym := by
  subst efsym
  have hder : HasDerivAt (fun Dd ↦ log (2 * √2 / (gg * (2 * Kk / Mm + 8 * Aa * Dd / (Mm * aa ^ 2))))) _ Dd :=
    ((hasDerivAt_const _ (2 * √2)).fun_div (((((hasDerivAt_id' _).const_mul (8 * Aa)).div_const (Mm * aa ^ 2)).const_add (2 * Kk / Mm)).const_mul gg) (by positivity)).log (by positivity)
  rw [hder.deriv]
  field_simp
  ring

/-- At zero field, the derivative of ln Δt_c with respect to the logarithm of the anisotropy constant is −(1 − fsym), minus the anisotropy share of the top frequency. -/
theorem critical_step_sensitivity_to_anisotropy (Aa Mm aa Kk gg Dd fsym : ℝ) (hAa : 0 < Aa) (hMm : 0 < Mm) (haa : 0 < aa) (hKk : 0 < Kk)
    (hgg : 0 < gg) (hDd : 0 < Dd)
    (efsym : fsym = 8 * Aa * Dd / (Mm * aa ^ 2) / (2 * Kk / Mm + 8 * Aa * Dd / (Mm * aa ^ 2))) :
    Kk * deriv (fun Kk ↦ log (2 * √2 / (gg * (2 * Kk / Mm + 8 * Aa * Dd / (Mm * aa ^ 2))))) Kk = -(1 - fsym) := by
  subst efsym
  have hder : HasDerivAt (fun Kk ↦ log (2 * √2 / (gg * (2 * Kk / Mm + 8 * Aa * Dd / (Mm * aa ^ 2))))) _ Kk :=
    ((hasDerivAt_const _ (2 * √2)).fun_div (((((hasDerivAt_id' _).const_mul 2).div_const Mm).add_const (8 * Aa * Dd / (Mm * aa ^ 2))).const_mul gg) (by positivity)).log (by positivity)
  rw [hder.deriv]
  field_simp
  ring

/-- The derivative of ln Δt_c with respect to the applied induction, taken at zero field, is −gg/w0sym. -/
theorem critical_step_sensitivity_to_applied_field (Aa Mm aa Kk gg Dd w0sym : ℝ) (hAa : 0 < Aa) (hMm : 0 < Mm) (haa : 0 < aa) (hKk : 0 < Kk)
    (hgg : 0 < gg) (hDd : 0 < Dd)
    (hne : gg * (0 + 2 * Kk / Mm + 8 * Aa * Dd / (Mm * aa ^ 2)) ≠ 0)
    (ew0sym : w0sym = gg * (2 * Kk / Mm + 8 * Aa * Dd / (Mm * aa ^ 2))) :
    deriv (fun Bb ↦ log (2 * √2 / (gg * (Bb + 2 * Kk / Mm + 8 * Aa * Dd / (Mm * aa ^ 2))))) 0 = (-gg) / w0sym := by
  subst ew0sym
  have hder : HasDerivAt (fun Bb ↦ log (2 * √2 / (gg * (Bb + 2 * Kk / Mm + 8 * Aa * Dd / (Mm * aa ^ 2))))) _ 0 :=
    ((hasDerivAt_const _ (2 * √2)).fun_div ((((hasDerivAt_id' _).add_const (2 * Kk / Mm)).add_const (8 * Aa * Dd / (Mm * aa ^ 2))).const_mul gg) (by positivity)).log (by positivity)
  rw [hder.deriv]
  field_simp
  ring

/-- For a cube of side Lx at zero field, the top frequency divided by the exchange frequency of a large three-dimensional grid equals Kk·aa²/(12Aa) + cos²(π·aa/(2Lx)). -/
theorem relative_top_frequency_of_cube (Aa Mm aa Kk Lx wrel : ℝ) (hAa : 0 < Aa) (hMm : 0 < Mm) (haa : 0 < aa) (hKk : 0 < Kk)
    (hLx : 0 < Lx)
    (ewrel : wrel = (2 * Kk / Mm + 24 * Aa * (cos (π * aa / (2 * Lx))) ^ 2 / (Mm * aa ^ 2)) / (24 * Aa / (Mm * aa ^ 2))) :
    wrel = Kk * aa ^ 2 / (12 * Aa) + (cos (π * aa / (2 * Lx))) ^ 2 := by
  subst ewrel
  field_simp
  ring

end TheRungeKuttaTimeStepLimit
